import Mathlib

/-!
# Boltzmann equation for electrons in a thin metallic film with rough surfaces

A metallic film of thickness D0 carries a current along its plane. Its electrons are degenerate, with one isotropic parabolic band and a single relaxation time, and obey the Boltzmann equation to linear order in the field. Both surfaces specularly reflect the same fraction exp(−w), where w = (4πhu/λ_F)², h is the rms surface height and λ_F the Fermi wavelength. The diffusely reflected part carries no current along the film.

Here u is |cos θ|, with θ the angle between the electron's motion and the surface normal, ell is the bulk mean free path, and z is the height above the lower surface. The field-induced deviation from equilibrium, divided by its bulk value, is gp for upward and gm for downward motion. The coefficient amp is the reduction of this ratio below 1 for electrons just leaving a surface.
-/

open Real

namespace BoltzmannEquationForElectronsInA

/-- For electrons moving upward, the deviation ratio gp = 1 − amp·exp(−z/(ell·u)) satisfies the linear Boltzmann equation ell·u·dgp/dz + gp = 1. -/
theorem upward_deviation_satisfies_boltzmann_equation (u w z ell D0 amp gp : ℝ) (hu : 0 < u) (hw : 0 < w) (hz : 0 < z) (hell : 0 < ell)
    (hD0 : 0 < D0) (hne : 1 - exp ((-w) - D0 / (ell * u)) ≠ 0)
    (eamp : amp = (1 - exp (-w)) / (1 - exp ((-w) - D0 / (ell * u))))
    (egp : gp = 1 - amp * exp ((-z) / (ell * u))) :
    ell * u * deriv (fun z ↦ 1 - (1 - exp (-w)) / (1 - exp ((-w) - D0 / (ell * u))) * exp ((-z) / (ell * u))) z + gp = 1 := by
  subst egp eamp
  have hder : HasDerivAt (fun z ↦ 1 - (1 - exp (-w)) / (1 - exp ((-w) - D0 / (ell * u))) * exp ((-z) / (ell * u))) _ z :=
    (((hasDerivAt_id' _).fun_neg.div_const (ell * u)).exp.const_mul ((1 - exp (-w)) / (1 - exp ((-w) - D0 / (ell * u))))).const_sub 1
  rw [hder.deriv]
  field_simp
  ring

/-- For electrons moving downward, the deviation ratio gm = 1 − amp·exp(−(D0 − z)/(ell·u)) satisfies the linear Boltzmann equation −ell·u·dgm/dz + gm = 1. -/
theorem downward_deviation_satisfies_boltzmann_equation (u w z ell D0 amp gm : ℝ) (hu : 0 < u) (hw : 0 < w) (hz : 0 < z) (hell : 0 < ell)
    (hD0 : 0 < D0) (hne : 1 - exp ((-w) - D0 / (ell * u)) ≠ 0)
    (eamp : amp = (1 - exp (-w)) / (1 - exp ((-w) - D0 / (ell * u))))
    (egm : gm = 1 - amp * exp ((-(D0 - z)) / (ell * u))) :
    (-ell) * u * deriv (fun z ↦ 1 - (1 - exp (-w)) / (1 - exp ((-w) - D0 / (ell * u))) * exp ((-(D0 - z)) / (ell * u))) z + gm = 1 := by
  subst egm eamp
  have hder : HasDerivAt (fun z ↦ 1 - (1 - exp (-w)) / (1 - exp ((-w) - D0 / (ell * u))) * exp ((-(D0 - z)) / (ell * u))) _ z :=
    ((((hasDerivAt_id' _).const_sub D0).fun_neg.div_const (ell * u)).exp.const_mul ((1 - exp (-w)) / (1 - exp ((-w) - D0 / (ell * u))))).const_sub 1
  rw [hder.deriv]
  field_simp
  ring

end BoltzmannEquationForElectronsInA
